import Mathlib

/-!
# Regrowth velocity of a laser-melted germanium film cooled through a nitride layer

A laser-melted germanium film refreezes on a nitride layer (thickness Wx, conductivity Kx) above a fixed-temperature sink. Heat flow is one-dimensional; the front velocity is the mobility Mx times the undercooling. With Lx the latent heat per volume and Dx the melting temperature minus the sink temperature, the quasi-steady velocity is v₀ = Dx/(1/Mx + Lx·Wx/Kx). La denotes Λ = Lx·Mx·Wx/Kx.

In the transient problem the film is isothermal and starts at its melting point; the nitride starts at the sink temperature. θ is the temperature above the sink divided by Dx, θᵢ its film value, x the height in the nitride divided by Wx, and ga the film-to-nitride ratio of heat capacities per area. Hats denote Laplace transforms, with variable p = q², in time scaled by the nitride's diffusion time. Gx stands for g = q·coth q.
-/

open Real

namespace RegrowthVelocityOfALaserMelted

/-- For positive parameters, the logarithmic sensitivity of the quasi-steady velocity to the interface mobility is ∂ln v₀/∂ln Mx = 1/(1 + Λ). -/
theorem velocity_sensitivity_to_mobility (Mx Lx Wx Kx Dx : ℝ) (hMx : 0 < Mx) (hLx : 0 < Lx) (hWx : 0 < Wx) (hKx : 0 < Kx)
    (hDx : 0 < Dx) :
    Mx * deriv (fun Mx ↦ log (Dx / (1 / Mx + Lx * Wx / Kx))) Mx = 1 / (1 + Lx * Mx * Wx / Kx) := by
  have hder : HasDerivAt (fun Mx ↦ log (Dx / (1 / Mx + Lx * Wx / Kx))) _ Mx :=
    ((hasDerivAt_const _ Dx).fun_div (((hasDerivAt_const _ 1).fun_div (hasDerivAt_id' _) (by positivity)).add_const (Lx * Wx / Kx)) (by positivity)).log (by positivity)
  rw [hder.deriv]
  field_simp
  ring

/-- For positive parameters, the logarithmic sensitivity of the quasi-steady velocity to the nitride conductivity is ∂ln v₀/∂ln Kx = Λ/(1 + Λ). -/
theorem velocity_sensitivity_to_nitride_conductivity (Mx Lx Wx Kx Dx : ℝ) (hMx : 0 < Mx) (hLx : 0 < Lx) (hWx : 0 < Wx) (hKx : 0 < Kx)
    (hDx : 0 < Dx) :
    Kx * deriv (fun Kx ↦ log (Dx / (1 / Mx + Lx * Wx / Kx))) Kx = Lx * Mx * Wx / Kx / (1 + Lx * Mx * Wx / Kx) := by
  have hder : HasDerivAt (fun Kx ↦ log (Dx / (1 / Mx + Lx * Wx / Kx))) _ Kx :=
    ((hasDerivAt_const _ Dx).fun_div (((hasDerivAt_const _ (Lx * Wx)).fun_div (hasDerivAt_id' _) (by positivity)).const_add (1 / Mx)) (by positivity)).log (by positivity)
  rw [hder.deriv]
  field_simp
  ring

/-- For q > 0, the normalized transformed temperature profile in the nitride, sinh(q·x)/sinh q, has the slope q·coth q at the film, x = 1. -/
theorem nitride_profile_slope_at_film (q : ℝ) (hq : 0 < q) :
    deriv (fun x ↦ sinh (q * x) / sinh q) 1 = q * cosh q / sinh q := by
  have hder : HasDerivAt (fun x ↦ sinh (q * x) / sinh q) _ 1 :=
    ((hasDerivAt_id' _).const_mul q).sinh.div_const (sinh q)
  rw [hder.deriv]
  ring

/-- For positive p, La, ga and Gx, the expression θ̂ᵢ = (ga + La/p)/(ga·p + La + Gx) satisfies the transformed energy balance of the film, ga·(p·θ̂ᵢ − 1) = La·(1/p − θ̂ᵢ) − Gx·θ̂ᵢ. -/
theorem transformed_film_temperature_satisfies_energy_balance (p La ga Gx : ℝ) (hp : 0 < p) (hLa : 0 < La) (hga : 0 < ga) (hGx : 0 < Gx) :
    ga * (p * (ga + La / p) / (ga * p + La + Gx) - 1) = La * (1 / p - (ga + La / p) / (ga * p + La + Gx)) - Gx * (ga + La / p) / (ga * p + La + Gx) := by
  field_simp
  ring

/-- For positive p, La, ga and Gx, and with θ̂ᵢ = (ga + La/p)/(ga·p + La + Gx), the transformed front velocity in units of Mx·Dx, 1/p − θ̂ᵢ, equals Gx/(p·(ga·p + La + Gx)). -/
theorem transformed_reduced_velocity_closed_form (p La ga Gx : ℝ) (hp : 0 < p) (hLa : 0 < La) (hga : 0 < ga) (hGx : 0 < Gx) :
    1 / p - (ga + La / p) / (ga * p + La + Gx) = Gx / (p * (ga * p + La + Gx)) := by
  field_simp
  ring

/-- For q > 0, the slope g = q·coth q satisfies (dg/dq)/(2q) = (g − g² + q²)/(2q²). The left side is dg/dp written in terms of q, with p = q². -/
theorem derivative_of_profile_slope_in_laplace_variable (q : ℝ) (hq : 0 < q) :
    deriv (fun q ↦ q * cosh q / sinh q) q / (2 * q) = (q * cosh q / sinh q - (q * cosh q / sinh q) ^ 2 + q ^ 2) / (2 * q ^ 2) := by
  have hder : HasDerivAt (fun q ↦ q * cosh q / sinh q) _ q :=
    ((hasDerivAt_id' _).fun_mul (hasDerivAt_id' _).cosh).fun_div (hasDerivAt_id' _).sinh (by positivity)
  rw [hder.deriv]
  field_simp
  ring

end RegrowthVelocityOfALaserMelted
